import Mathlib

/-!
# Electron and hole capture in a recombination zone

Electrons moving toward +x and holes moving toward −x recombine in a film with a uniform density N of two-state centres. Empty centres capture electrons with cross-section kn, filled centres capture holes with cross-section kp, and each capture rate per available centre is cross-section times flux. The state is steady, the cross-sections are constant, and there is no emission from the centres and no other generation or recombination. The electron share of the total current is u, and fo is the filled fraction of the centres. The dimensionless position is z = sN(x − x₀), with s = 2·kn·kp/(kn + kp) and u = 1/2 at x₀. For equal cross-sections the electron share is g. For unequal ones, u1 is the coefficient of δ = (kn − kp)/(kn + kp) in the expansion of u about g at fixed z.
-/

open Real

namespace ElectronAndHoleCaptureInA

/-- With the filled fraction fo = kn·u/(kn·u + kp·(1 − u)), the centres capture electrons and holes at equal rates. -/
theorem filled_fraction_balances_capture_rates (u kn kp fo : ℝ) (hu : 0 < u) (hkn : 0 < kn) (hkp : 0 < kp)
    (hne : kn * u + kp * (1 - u) ≠ 0) (efo : fo = kn * u / (kn * u + kp * (1 - u))) :
    kn * (1 - fo) * u = kp * fo * (1 - u) := by
  subst efo
  field_simp
  ring

/-- The logistic electron share g = 1/(1 + exp z) has the derivative −g(1 − g) with respect to the dimensionless position z. -/
theorem logistic_profile_satisfies_rate_equation (z g : ℝ) (eg : g = 1 / (1 + exp z)) :
    deriv (fun z ↦ 1 / (1 + exp z)) z = (-g) * (1 - g) := by
  subst eg
  have hder : HasDerivAt (fun z ↦ 1 / (1 + exp z)) _ z :=
    (hasDerivAt_const _ 1).fun_div ((hasDerivAt_id' _).exp.const_add 1) (by positivity)
  rw [hder.deriv]
  field_simp
  ring

end ElectronAndHoleCaptureInA
